import Mathlib

/-!
# Stripes on Si(100): substrate response to a surface force, and mean versus difference of the surface stresses

Si(100) is modelled as alternating (2×1) and (1×2) terraces with surface stress σ∥ along the dimer bond and σ⊥ across it. The force per unit boundary length is the difference σ∥ − σ⊥, not the mean. The substrate is an isotropic, linearly elastic half-space z ≤ 0 in plane strain, with shear modulus mu and Poisson ratio nu; x runs along the surface, across the stripes. For a tangential force per area f0·cos(qx), with amplitude f0 and wavenumber q, the displacement is taken as

u_x = f0/(2·mu·q)·[2(1 − nu) + qz]·exp(qz)·cos(qx),
u_z = f0/(2·mu·q)·[qz − (1 − 2·nu)]·exp(qz)·sin(qx).

Zero normal traction means nu·(∂u_x/∂x + ∂u_z/∂z) = −(1 − 2·nu)·∂u_z/∂z at z = 0. The symbol sb is σ⊥ in the case σ∥ = 3σ⊥. The quantities x, q, mu, f0, nu and sb are assumed positive.
-/

open Real

namespace StripesOnSiSubstrateResponseTo

/-- At the surface z = 0, the displacement field satisfies nu·(∂u_x/∂x + ∂u_z/∂z) = −(1 − 2·nu)·∂u_z/∂z, the condition of zero normal traction. -/
theorem displacement_has_zero_normal_traction (x q mu f0 nu : ℝ) (hx : 0 < x) (hq : 0 < q) (hmu : 0 < mu) (hf0 : 0 < f0) (hnu : 0 < nu) :
    nu * (deriv (fun x ↦ f0 / (2 * mu * q) * (2 * (1 - nu) + q * 0) * exp (q * 0) * cos (q * x)) x + deriv (fun z ↦ f0 / (2 * mu * q) * (q * z - (1 - 2 * nu)) * exp (q * z) * sin (q * x)) 0) = (-(1 - 2 * nu)) * deriv (fun z ↦ f0 / (2 * mu * q) * (q * z - (1 - 2 * nu)) * exp (q * z) * sin (q * x)) 0 := by
  have hder1 : HasDerivAt (fun x ↦ f0 / (2 * mu * q) * (2 * (1 - nu) + q * 0) * exp (q * 0) * cos (q * x)) _ x :=
    ((hasDerivAt_id' _).const_mul q).cos.const_mul (f0 / (2 * mu * q) * (2 * (1 - nu) + q * 0) * exp (q * 0))
  have hder2 : HasDerivAt (fun z ↦ f0 / (2 * mu * q) * (q * z - (1 - 2 * nu)) * exp (q * z) * sin (q * x)) _ 0 :=
    (((((hasDerivAt_id' _).const_mul q).sub_const (1 - 2 * nu)).const_mul (f0 / (2 * mu * q))).fun_mul ((hasDerivAt_id' _).const_mul q).exp).mul_const (sin (q * x))
  rw [hder1.deriv, hder2.deriv]
  ring

/-- At z = 0, the tangential displacement u_x equals (1 − nu)·f0·cos(qx)/(mu·q). -/
theorem tangential_displacement_at_surface (x q mu f0 nu : ℝ) (hx : 0 < x) (hq : 0 < q) (hmu : 0 < mu) (hf0 : 0 < f0) (hnu : 0 < nu) :
    f0 / (2 * mu * q) * (2 * (1 - nu) + q * 0) * exp (q * 0) * cos (q * x) = (1 - nu) * f0 * cos (q * x) / (mu * q) := by
  simp
  ring

/-- If the two principal surface stresses are 3·sb and sb, their mean equals their difference. -/
theorem mean_stress_eq_difference_of_ratio_three (sb : ℝ) (hsb : 0 < sb) :
    (3 * sb + sb) / 2 = 3 * sb - sb := by
  ring

end StripesOnSiSubstrateResponseTo
